import Mathlib

/-!
# Base recombination and gain in a transistor with an abrupt wide-gap emitter

In an n-p-n transistor with an abrupt wide-gap emitter, electrons pass a conduction-band spike, then diffuse and recombine in the neutral base under low-level injection. The base has width W, electron diffusion coefficient D and diffusion length L. The electron density is n0 at the emitter edge (x = 0) and zero at the collector edge (x = W), so that n(x) = n0 sinh((W − x)/L)/sinh(W/L).

For the gain, z = W/L, and all currents are magnitudes divided by the hole current injected into the emitter. bs is the forward emission current over the spike. bg is the diffusion current through the base without recombination or a drop of the electron quasi-Fermi level at the junction plane. ys is the factor by which this drop reduces the electron density on the base side. jin and jC are the electron currents entering the base and leaving it into the collector.
-/

open Real

namespace BaseRecombinationAndGainInA

/-- For the given density profile, the electron diffusion flux −D dn/dx at the emitter edge of the base is D n0/(L tanh(W/L)). -/
theorem electron_flux_at_emitter_edge (L W D n0 : ℝ) (hL : 0 < L) (hW : 0 < W) (hD : 0 < D) (hn0 : 0 < n0) :
    deriv (fun x ↦ (-D) * n0 * sinh ((W - x) / L) / sinh (W / L)) 0 = D * n0 / (L * tanh (W / L)) := by
  have hder : HasDerivAt (fun x ↦ (-D) * n0 * sinh ((W - x) / L) / sinh (W / L)) _ 0 :=
    ((((hasDerivAt_id' _).const_sub W).div_const L).sinh.const_mul ((-D) * n0)).div_const (sinh (W / L))
  rw [hder.deriv]
  simp only [Real.sinh_eq, Real.cosh_eq, Real.tanh_eq_sinh_div_cosh]
  field_simp
  ring

/-- For the given density profile, the electron diffusion flux −D dn/dx at the collector edge of the base is D n0/(L sinh(W/L)). -/
theorem electron_flux_at_collector_edge (L W D n0 : ℝ) (hL : 0 < L) (hW : 0 < W) (hD : 0 < D) (hn0 : 0 < n0) :
    deriv (fun x ↦ (-D) * n0 * sinh ((W - x) / L) / sinh (W / L)) W = D * n0 / (L * sinh (W / L)) := by
  have hder : HasDerivAt (fun x ↦ (-D) * n0 * sinh ((W - x) / L) / sinh (W / L)) _ W :=
    ((((hasDerivAt_id' _).const_sub W).div_const L).sinh.const_mul ((-D) * n0)).div_const (sinh (W / L))
  rw [hder.deriv]
  simp
  ring

/-- With the given expressions for ys, jin and jC, the ratio of base current to collector current, (1 + jin − jC)/jC, equals sinh z/(z bg) + cosh z/bs + cosh z − 1. -/
theorem inverse_gain_with_base_recombination (z bs bg ys jC jin : ℝ) (hz : 0 < z) (hbs : 0 < bs) (hbg : 0 < bg)
    (eys : ys = bs / (bs + bg * z / tanh z)) (ejC : jC = bg * ys * z / sinh z)
    (ejin : jin = bg * ys * z / tanh z) :
    (1 + jin - jC) / jC = sinh z / (z * bg) + cosh z / bs + cosh z - 1 := by
  subst ejin ejC eys
  rw [Real.tanh_eq_sinh_div_cosh]
  field_simp

end BaseRecombinationAndGainInA
